import Mathlib

/-!
# Bending of a clamped catalyst strip in metal-assisted etching

A catalyst strip of free length l and thickness t, clamped at both ends, follows a receding silicon etch front. Van der Waals attraction across a maintained gap exerts a uniform pressure p. The strip is a thin, linearly elastic plate in cylindrical bending, with modulus Mm = E/(1 − ν²) (E Young's modulus, ν Poisson's ratio) and bending stiffness D = Mm·t³/12. With the front at rest, the etchant film carries no load, and the small deflection obeys D·w'''' = p. Its clamped solution, taken as given, is w₀(x) = p·x²(l − x)²/(24D), where x is the position along the strip. The midpoint depth without stretching is d0. Also taken as given: stretching produces a tension per unit width N = 256·Mm·t·d0²/(105·l²), which to first order lowers the midpoint depth by the fraction N·l²/(40D).
-/

open Real

namespace BendingOfAClampedCatalystStrip

/-- The deflection profile w₀(x) = p·x²(l − x)²/(24D) has zero slope at the clamp x = l. -/
theorem profile_slope_vanishes_at_far_clamp (l D p : ℝ) (hl : 0 < l) (hD : 0 < D) (hp : 0 < p) :
    deriv (fun x ↦ p * x ^ 2 * (l - x) ^ 2 / (24 * D)) l = 0 := by
  have hder : HasDerivAt (fun x ↦ p * x ^ 2 * (l - x) ^ 2 / (24 * D)) _ l :=
    ((((hasDerivAt_id' _).fun_pow 2).const_mul p).fun_mul (((hasDerivAt_id' _).const_sub l).fun_pow 2)).div_const (24 * D)
  rw [hder.deriv]
  ring

/-- At the midpoint x = l/2, the profile w₀ has the value p·l⁴/(384D). -/
theorem profile_midpoint_depth (l D p : ℝ) (hl : 0 < l) (hD : 0 < D) (hp : 0 < p) :
    p * (l / 2) ^ 2 * (l - l / 2) ^ 2 / (24 * D) = p * l ^ 4 / (384 * D) := by
  ring

/-- The profile w₀(x) equals the midpoint depth p·l⁴/(384D) times the shape factor 16·x²(l − x)²/l⁴. -/
theorem profile_in_terms_of_midpoint_depth (x l D p : ℝ) (hx : 0 < x) (hl : 0 < l) (hD : 0 < D) (hp : 0 < p) :
    p * x ^ 2 * (l - x) ^ 2 / (24 * D) = 16 * (p * l ^ 4 / (384 * D)) * x ^ 2 * (l - x) ^ 2 / l ^ 4 := by
  field_simp
  ring

/-- With the tension N = 256·Mm·t·d0²/(105·l²) and the bending stiffness D = Mm·t³/12, the stretching fraction N·l²/(40D) equals (128/175)·(d0/t)². -/
theorem stretching_fraction_in_terms_of_depth_to_thickness_ratio (l t Mm d0 : ℝ) (hl : 0 < l) (ht : 0 < t) (hMm : 0 < Mm) (hd0 : 0 < d0) :
    256 * Mm * t * d0 ^ 2 / (105 * l ^ 2) * l ^ 2 / (40 * Mm * t ^ 3 / 12) = 128 / 175 * (d0 / t) ^ 2 := by
  field_simp
  ring

end BendingOfAClampedCatalystStrip
